import Mathlib

/-!
# Two algebraic steps for the exchange integral of a π² model of SO

SO is modelled as two electrons outside a frozen, axially symmetric core, in the degenerate π orbitals ψx = f(ρ,z) cos φ and ψy = f(ρ,z) sin φ. The singlet–triplet splittings are set by the exchange integral, the Coulomb integral of ψxψy with itself. The variable p1 is the azimuthal angle φ about the bond axis. Rotation by π/4 gives the orbitals (ψx + ψy)/√2 and (ψy − ψx)/√2.

Oxygen contributes a Slater 2p orbital with exponent ζ and radial density r²R² = (a⁵/24) r⁴ exp(−ar), where a = 2ζ. The Fourier transform of the oxygen product px·py contains the radial factor g(k) = ∫₀^∞ r²R² j₂(kr) dr, with j₂ the spherical Bessel function and k the wavenumber; q = k/a. The integral ∫₀^∞ r⁴ exp(−ar) j₂(kr) dr = 48ak²/(a² + k²)⁴ is taken as given.
-/

open Real

namespace TwoAlgebraicStepsForTheExchange

/-- The product of the angular factors of the two π orbitals rotated by π/4 equals (sin²φ − cos²φ)/2, the angular factor of (ψy² − ψx²)/2. -/
theorem rotated_orbital_product_angular_factor (p1 : ℝ) :
    (cos p1 + sin p1) * (sin p1 - cos p1) / 2 = ((sin p1) ^ 2 - (cos p1) ^ 2) / 2 := by
  ring

/-- For positive a and q, the expression (a⁵/24) · 48ak²/(a² + k²)⁴ for the oxygen radial factor, evaluated at k = aq, equals 2q²/(1 + q²)⁴. -/
theorem oxygen_radial_factor_in_reduced_wavenumber (q a : ℝ) (hq : 0 < q) (ha : 0 < a) :
    a ^ 5 / 24 * 48 * a * (a * q) ^ 2 / (a ^ 2 + (a * q) ^ 2) ^ 4 = 2 * q ^ 2 / (1 + q ^ 2) ^ 4 := by
  field_simp
  ring

end TwoAlgebraicStepsForTheExchange
